import Mathlib

/-!
# Conduction angle and efficiency of a tuned transistor amplifier

An ideal transistor amplifier has a linear transfer law above threshold, zero knee voltage, sinusoidal drive and a tuned resistive load shorting all higher harmonics. At phase θ in [−π, π], its drain current is I_p(cos θ − cos b) for |θ| ≤ b, otherwise zero; a = 2b is the full conduction angle, and I_p is transconductance times gate amplitude. With peak current I_max, mean I_0 and fundamental amplitude I_1, write f0 = I_0/I_max, f1 = I_1/I_max and dr = I_p/I_max. The drain efficiency (load power over supply power) at full swing (minimum drain voltage zero) is eta. On the unit circle, Sseg is the area between the conducting arc |θ| ≤ b and its chord. Marc and Mb are this arc's first moment about the chord, expressed in a and b respectively. Closed forms of these quantities enter as hypotheses.
-/

open Real

namespace ConductionAngleAndEfficiencyOfA

/-- With the closed forms of the normalized currents and nonzero denominators, half the ratio of fundamental to mean current, f1/(2·f0), equals the full-swing efficiency (a − sin a)/(4[sin(a/2) − (a/2)cos(a/2)]). -/
theorem efficiency_eq_half_fundamental_over_mean_current (a eta f0 f1 : ℝ) (ha : 0 < a) (hne : 4 * (sin (a / 2) - a / 2 * cos (a / 2)) ≠ 0)
    (hne1 : π * (1 - cos (a / 2)) ≠ 0) (hne2 : 2 * π * (1 - cos (a / 2)) ≠ 0)
    (hne3 : 2 * f0 ≠ 0)
    (eeta : eta = (a - sin a) / (4 * (sin (a / 2) - a / 2 * cos (a / 2))))
    (ef0 : f0 = (sin (a / 2) - a / 2 * cos (a / 2)) / (π * (1 - cos (a / 2))))
    (ef1 : f1 = (a - sin a) / (2 * π * (1 - cos (a / 2)))) :
    f1 / (2 * f0) = eta := by
  subst ef1 ef0 eeta
  grind

/-- For cos(a/2) ≠ 1, the normalized drive dr = 1/(1 − cos(a/2)) times the fraction Sseg/π of the unit disc, with Sseg = (a − sin a)/2, equals the closed form of the normalized fundamental current f1. -/
theorem fundamental_current_from_segment_area (a Sseg dr f1 : ℝ) (ha : 0 < a) (hne : 1 - cos (a / 2) ≠ 0)
    (hne1 : 2 * π * (1 - cos (a / 2)) ≠ 0) (eSseg : Sseg = (a - sin a) / 2)
    (edr : dr = 1 / (1 - cos (a / 2))) (ef1 : f1 = (a - sin a) / (2 * π * (1 - cos (a / 2)))) :
    dr * Sseg / π = f1 := by
  subst ef1 edr eSseg
  field_simp

/-- For cos(a/2) ≠ 1, the normalized drive dr times the arc moment Marc = 2 sin(a/2) − a cos(a/2), divided by 2π, equals the closed form of the normalized mean current f0. -/
theorem mean_current_from_arc_moment (a Marc dr f0 : ℝ) (ha : 0 < a) (hne : 1 - cos (a / 2) ≠ 0)
    (hne1 : π * (1 - cos (a / 2)) ≠ 0) (eMarc : Marc = 2 * sin (a / 2) - a * cos (a / 2))
    (edr : dr = 1 / (1 - cos (a / 2)))
    (ef0 : f0 = (sin (a / 2) - a / 2 * cos (a / 2)) / (π * (1 - cos (a / 2)))) :
    dr * Marc / (2 * π) = f0 := by
  subst ef0 edr eMarc
  field_simp

/-- The segment area (a − sin a)/2 divided by the arc moment 2 sin(a/2) − a cos(a/2), assumed nonzero, equals the closed form of the full-swing efficiency eta. -/
theorem efficiency_eq_segment_area_over_arc_moment (a Marc Sseg eta : ℝ) (ha : 0 < a) (hne : 4 * (sin (a / 2) - a / 2 * cos (a / 2)) ≠ 0)
    (hne1 : Marc ≠ 0) (eMarc : Marc = 2 * sin (a / 2) - a * cos (a / 2))
    (eSseg : Sseg = (a - sin a) / 2)
    (eeta : eta = (a - sin a) / (4 * (sin (a / 2) - a / 2 * cos (a / 2)))) :
    Sseg / Marc = eta := by
  subst eeta eSseg eMarc
  field_simp
  ring

/-- For b > 0, the derivative of the arc moment 2 sin b − 2b cos b with respect to the half conduction angle b is 2b sin b. -/
theorem deriv_arc_moment_wrt_half_angle (b : ℝ) (hb : 0 < b) :
    deriv (fun b ↦ 2 * sin (2 * b / 2) - 2 * b * cos (2 * b / 2)) b = 2 * b * sin b := by
  have hder : HasDerivAt (fun b ↦ 2 * sin (2 * b / 2) - 2 * b * cos (2 * b / 2)) _ b :=
    ((((hasDerivAt_id' _).const_mul 2).div_const 2).sin.const_mul 2).fun_sub (((hasDerivAt_id' _).const_mul 2).fun_mul (((hasDerivAt_id' _).const_mul 2).div_const 2).cos)
  rw [hder.deriv]
  ring

/-- For b > 0, the derivative of (sin b)/b with respect to b is −Mb/(2b²), where Mb = 2 sin b − 2b cos b is the arc moment. -/
theorem deriv_sinc_in_terms_of_arc_moment (b Mb : ℝ) (hb : 0 < b) (eMb : Mb = 2 * sin (2 * b / 2) - 2 * b * cos (2 * b / 2)) :
    deriv (fun b ↦ sin b / b) b = (-Mb) / (2 * b ^ 2) := by
  subst eMb
  have hder : HasDerivAt (fun b ↦ sin b / b) _ b :=
    (hasDerivAt_id' _).sin.fun_div (hasDerivAt_id' _) (by positivity)
  rw [hder.deriv]
  ring

end ConductionAngleAndEfficiencyOfA
